import Mathlib

/-!
# Hole tunnelling through a Schottky barrier with a filled valence band: two derivative identities

Holes tunnel at the Fermi level from a metal into a p-type semiconductor with one isotropic parabolic band, filled with holes to the Fermi energy μ at zero temperature. Uniformly charged acceptors in a hole-free depletion layer alone shape the barrier, of height φ_B.

Here x is the depth below the interface, Ws the depletion width, Ns the acceptor density, es the semiconductor's absolute permittivity and qs the elementary charge. With U the hole's potential energy measured from the Fermi level, Poisson's equation gives U + μ = qs²·Ns·(Ws − x)²/(2·es) in the layer.

The zero-bias WKB exponent is proportional to g(r), the integral of √(s/(s + r)) over s from 0 to 1, where s = U/φ_B and r = μ/φ_B. All variables in the theorems are positive.
-/

open Real

namespace HoleTunnellingThroughASchottkyBarrier

/-- For the parabolic band bending U + μ = qs²·Ns·(Ws − x)²/(2·es), the square of the slope with respect to x equals 2·qs²·Ns·(U + μ)/es. -/
theorem barrier_slope_squared_eq_band_bending (x Ws Ns es qs : ℝ) (hx : 0 < x) (hWs : 0 < Ws) (hNs : 0 < Ns) (hes : 0 < es)
    (hqs : 0 < qs) :
    (deriv (fun x ↦ qs ^ 2 * Ns * (Ws - x) ^ 2 / (2 * es)) x) ^ 2 = qs ^ 2 * 2 * Ns * (qs ^ 2 * Ns * (Ws - x) ^ 2 / (2 * es)) / es := by
  have hder : HasDerivAt (fun x ↦ qs ^ 2 * Ns * (Ws - x) ^ 2 / (2 * es)) _ x :=
    ((((hasDerivAt_id' _).const_sub Ws).fun_pow 2).const_mul (qs ^ 2 * Ns)).div_const (2 * es)
  rw [hder.deriv]
  ring

/-- The derivative of the WKB integrand √(s/(s + r)) with respect to r at fixed s, multiplied by −r, equals the integrand times r/(2(s + r)). -/
theorem wkb_integrand_derivative_in_fermi_ratio (s r : ℝ) (hs : 0 < s) (hr : 0 < r) :
    (-r) * deriv (fun r ↦ √(s / (s + r))) r = r / (2 * (s + r)) * √(s / (s + r)) := by
  have hder : HasDerivAt (fun r ↦ √(s / (s + r))) _ r :=
    ((hasDerivAt_const _ s).fun_div ((hasDerivAt_id' _).const_add s) (by positivity)).sqrt (by positivity)
  rw [hder.deriv]
  grind

end HoleTunnellingThroughASchottkyBarrier
